import Mathlib

/-!
# Diffusion of sputtered silicon atoms between two absorbing walls

Silicon atoms sputtered from a cathode in an argon glow discharge diffuse in one dimension between the cathode and a far wall at distance H. Both walls capture every atom that arrives. The atoms enter as thermalised neutrals at distance a from the cathode, at the steady rate S per unit area; d is their diffusion constant and z the distance from the cathode.

With ionisation neglected, the atom density is S·z·(H − a)/(d·H) between cathode and entry plane, and S·a·(H − z)/(d·H) beyond it.

With Penning ionisation by argon metastables at the rate ν per atom, q = √(ν/d). An atom starting at distance x from the cathode then reaches a wall un-ionised with probability cosh(q(H/2 − x))/cosh(qH/2).
-/

open Real

namespace DiffusionOfSputteredSiliconAtomsBetween

/-- The slope of the cathode-side density minus the slope of the far-side density, multiplied by the diffusion constant, equals the supply rate S. -/
theorem density_slope_jump_matches_supply (z H a d S : ℝ) (hz : 0 < z) (hH : 0 < H) (ha : 0 < a) (hd : 0 < d) (hS : 0 < S) :
    d * deriv (fun z ↦ S * z * (H - a) / (d * H)) z - d * deriv (fun z ↦ S * a * (H - z) / (d * H)) z = S := by
  have hder1 : HasDerivAt (fun z ↦ S * z * (H - a) / (d * H)) _ z :=
    (((hasDerivAt_id' _).const_mul S).mul_const (H - a)).div_const (d * H)
  have hder2 : HasDerivAt (fun z ↦ S * a * (H - z) / (d * H)) _ z :=
    (((hasDerivAt_id' _).const_sub H).const_mul (S * a)).div_const (d * H)
  rw [hder1.deriv, hder2.deriv]
  field_simp
  ring

/-- For the cathode-side density, the diffusive flux towards the cathode, divided by the supply rate, is 1 − a/H. -/
theorem cathode_flux_fraction (z H a d S : ℝ) (hz : 0 < z) (hH : 0 < H) (ha : 0 < a) (hd : 0 < d) (hS : 0 < S) :
    d * deriv (fun z ↦ S * z * (H - a) / (d * H)) z / S = 1 - a / H := by
  have hder : HasDerivAt (fun z ↦ S * z * (H - a) / (d * H)) _ z :=
    (((hasDerivAt_id' _).const_mul S).mul_const (H - a)).div_const (d * H)
  rw [hder.deriv]
  field_simp

/-- For the far-side density, the diffusive flux towards the far wall, divided by the supply rate, is a/H. -/
theorem far_wall_flux_fraction (z H a d S : ℝ) (hz : 0 < z) (hH : 0 < H) (ha : 0 < a) (hd : 0 < d) (hS : 0 < S) :
    (-d) * deriv (fun z ↦ S * a * (H - z) / (d * H)) z / S = a / H := by
  have hder : HasDerivAt (fun z ↦ S * a * (H - z) / (d * H)) _ z :=
    (((hasDerivAt_id' _).const_sub H).const_mul (S * a)).div_const (d * H)
  rw [hder.deriv]
  field_simp

/-- The expression for the probability of reaching a wall un-ionised equals 1 for an atom starting at the cathode. -/
theorem unionised_probability_at_cathode (H q : ℝ) (hH : 0 < H) (hq : 0 < q) :
    cosh (q * (H / 2 - 0)) / cosh (q * H / 2) = 1 := by
  field_simp
  ring

/-- The expression for the probability of reaching a wall un-ionised equals 1 for an atom starting at the far wall. -/
theorem unionised_probability_at_far_wall (H q : ℝ) (hH : 0 < H) (hq : 0 < q) :
    cosh (q * (H / 2 - H)) / cosh (q * H / 2) = 1 := by
  simp only [Real.sinh_eq, Real.cosh_eq, Real.tanh_eq_sinh_div_cosh]
  field_simp
  ring

end DiffusionOfSputteredSiliconAtomsBetween
